import Mathlib

/-!
# Pressure drop of a fibrous filter in the Kuwabara cell model

In Kuwabara's model, a gas of viscosity mu crosses a mat of thickness Lx at superficial velocity U, in incompressible creeping flow without slip. The fibres are parallel, perpendicular to the stream, have radius a and fill the volume fraction al. Each has a coaxial cell of radius b = a/√al, on whose boundary the vorticity vanishes and the normal velocity is that of the uniform stream. Polar coordinates r, th are centred on the fibre, with th = 0 downstream; x = r/a is the scaled radius. Ku = −(ln al)/2−3/4+al−al²/4 is the hydrodynamic factor. The stream function is ψ = U·a·g(x)·sin(th), with g(x) = [x·ln(x)−(1−al)x/2+(2−al)/(4x)−al·x³/4]/Ku; gs is g(x), gp is dg/dx, hs is the combination dg/dx−g/x in the viscous stresses, and ur is the radial velocity. The vorticity is ω = −2U(1/x−al·x)·sin(th)/(a·Ku), and the pressure, measured from a constant reference, is p = −2mu·U(1/x+al·x)·cos(th)/(a·Ku).
-/

open Real

namespace PressureDropOfAFibrousFilter

/-- The derivative of the hydrodynamic factor Ku with respect to the packing density al is −(1 − al)²/(2·al). -/
theorem kuwabara_factor_derivative (al : ℝ) (hal : 0 < al) :
    deriv (fun al ↦ (-log al) / 2 - 3 / 4 + al - al ^ 2 / 4) al = (-(1 - al) ^ 2) / (2 * al) := by
  have hder : HasDerivAt (fun al ↦ (-log al) / 2 - 3 / 4 + al - al ^ 2 / 4) _ al :=
    (((((hasDerivAt_id' _).log (by positivity)).fun_neg.div_const 2).sub_const (3 / 4)).fun_add (hasDerivAt_id' _)).fun_sub (((hasDerivAt_id' _).fun_pow 2).div_const 4)
  rw [hder.deriv]
  field_simp
  ring

/-- The radial velocity ur = (1/r)·∂ψ/∂th of the stream function equals (U/Ku)·[ln(r/a) − (1 − al)/2 + (2 − al)a²/(4r²) − al·r²/(4a²)]·cos th. -/
theorem radial_velocity_from_stream_function (r a U th al Ku ur : ℝ) (hr : 0 < r) (ha : 0 < a) (hU : 0 < U) (hal : 0 < al)
    (hne : (-log al) / 2 - 3 / 4 + al - al ^ 2 / 4 ≠ 0) (hne1 : Ku ≠ 0)
    (eKu : Ku = (-log al) / 2 - 3 / 4 + al - al ^ 2 / 4)
    (eur : ur = deriv (fun th ↦ U * a * ((r / a * log (r / a) - (1 - al) * (r / a) / 2 + (2 - al) / (4 * (r / a)) - al * (r / a) ^ 3 / 4) / ((-log al) / 2 - 3 / 4 + al - al ^ 2 / 4)) * sin th) th / r) :
    ur = U / Ku * (log (r / a) - (1 - al) / 2 + (2 - al) * a ^ 2 / (4 * r ^ 2) - al * r ^ 2 / (4 * a ^ 2)) * cos th := by
  subst eur eKu
  have hder : HasDerivAt (fun th ↦ U * a * ((r / a * log (r / a) - (1 - al) * (r / a) / 2 + (2 - al) / (4 * (r / a)) - al * (r / a) ^ 3 / 4) / ((-log al) / 2 - 3 / 4 + al - al ^ 2 / 4)) * sin th) _ th :=
    (hasDerivAt_id' _).sin.const_mul (U * a * ((r / a * log (r / a) - (1 - al) * (r / a) / 2 + (2 - al) / (4 * (r / a)) - al * (r / a) ^ 3 / 4) / ((-log al) / 2 - 3 / 4 + al - al ^ 2 / 4)))
  rw [hder.deriv]
  field_simp

/-- The pressure p and the vorticity ω satisfy the radial momentum equation of creeping flow, ∂p/∂r = −(mu/r)·∂ω/∂th. -/
theorem pressure_and_vorticity_satisfy_radial_stokes_equation (r a U mu th al : ℝ) (hr : 0 < r) (ha : 0 < a) (hU : 0 < U) (hmu : 0 < mu) (hal : 0 < al)
    (hne : a * ((-log al) / 2 - 3 / 4 + al - al ^ 2 / 4) ≠ 0) :
    deriv (fun r ↦ (-2) * mu * U / (a * ((-log al) / 2 - 3 / 4 + al - al ^ 2 / 4)) * (a / r + al * r / a) * cos th) r = (-mu) / r * deriv (fun th ↦ (-2) * U / (a * ((-log al) / 2 - 3 / 4 + al - al ^ 2 / 4)) * (a / r - al * r / a) * sin th) th := by
  have hder1 : HasDerivAt (fun r ↦ (-2) * mu * U / (a * ((-log al) / 2 - 3 / 4 + al - al ^ 2 / 4)) * (a / r + al * r / a) * cos th) _ r :=
    ((((hasDerivAt_const _ a).fun_div (hasDerivAt_id' _) (by positivity)).fun_add (((hasDerivAt_id' _).const_mul al).div_const a)).const_mul ((-2) * mu * U / (a * ((-log al) / 2 - 3 / 4 + al - al ^ 2 / 4)))).mul_const (cos th)
  have hder2 : HasDerivAt (fun th ↦ (-2) * U / (a * ((-log al) / 2 - 3 / 4 + al - al ^ 2 / 4)) * (a / r - al * r / a) * sin th) _ th :=
    (hasDerivAt_id' _).sin.const_mul ((-2) * U / (a * ((-log al) / 2 - 3 / 4 + al - al ^ 2 / 4)) * (a / r - al * r / a))
  rw [hder1.deriv, hder2.deriv]
  field_simp
  ring

/-- The pressure p and the vorticity ω satisfy the angular momentum equation of creeping flow, (1/r)·∂p/∂th = mu·∂ω/∂r. -/
theorem pressure_and_vorticity_satisfy_angular_stokes_equation (r a U mu th al : ℝ) (hr : 0 < r) (ha : 0 < a) (hU : 0 < U) (hmu : 0 < mu) (hal : 0 < al)
    (hne : a * ((-log al) / 2 - 3 / 4 + al - al ^ 2 / 4) ≠ 0) :
    deriv (fun th ↦ (-2) * mu * U / (a * ((-log al) / 2 - 3 / 4 + al - al ^ 2 / 4)) * (a / r + al * r / a) * cos th) th / r = mu * deriv (fun r ↦ (-2) * U / (a * ((-log al) / 2 - 3 / 4 + al - al ^ 2 / 4)) * (a / r - al * r / a) * sin th) r := by
  have hder1 : HasDerivAt (fun th ↦ (-2) * mu * U / (a * ((-log al) / 2 - 3 / 4 + al - al ^ 2 / 4)) * (a / r + al * r / a) * cos th) _ th :=
    (hasDerivAt_id' _).cos.const_mul ((-2) * mu * U / (a * ((-log al) / 2 - 3 / 4 + al - al ^ 2 / 4)) * (a / r + al * r / a))
  have hder2 : HasDerivAt (fun r ↦ (-2) * U / (a * ((-log al) / 2 - 3 / 4 + al - al ^ 2 / 4)) * (a / r - al * r / a) * sin th) _ r :=
    ((((hasDerivAt_const _ a).fun_div (hasDerivAt_id' _) (by positivity)).fun_sub (((hasDerivAt_id' _).const_mul al).div_const a)).const_mul ((-2) * U / (a * ((-log al) / 2 - 3 / 4 + al - al ^ 2 / 4)))).mul_const (sin th)
  rw [hder1.deriv, hder2.deriv]
  field_simp
  ring

/-- For the radial profile g of the stream function, the combination dg/dx − g/x equals hs = [1 − (2 − al)/(2x²) − al·x²/2]/Ku. -/
theorem viscous_stress_function_closed_form (x al gp Ku gs hs : ℝ) (hx : 0 < x) (hal : 0 < al)
    (hne : (-log al) / 2 - 3 / 4 + al - al ^ 2 / 4 ≠ 0) (hne1 : Ku ≠ 0)
    (egp : gp = deriv (fun x ↦ (x * log x - (1 - al) * x / 2 + (2 - al) / (4 * x) - al * x ^ 3 / 4) / ((-log al) / 2 - 3 / 4 + al - al ^ 2 / 4)) x)
    (eKu : Ku = (-log al) / 2 - 3 / 4 + al - al ^ 2 / 4)
    (egs : gs = (x * log x - (1 - al) * x / 2 + (2 - al) / (4 * x) - al * x ^ 3 / 4) / Ku)
    (ehs : hs = (1 - (2 - al) / (2 * x ^ 2) - al * x ^ 2 / 2) / Ku) :
    gp - gs / x = hs := by
  subst ehs egs eKu egp
  have hder : HasDerivAt (fun x ↦ (x * log x - (1 - al) * x / 2 + (2 - al) / (4 * x) - al * x ^ 3 / 4) / ((-log al) / 2 - 3 / 4 + al - al ^ 2 / 4)) _ x :=
    (((((hasDerivAt_id' _).fun_mul ((hasDerivAt_id' _).log (by positivity))).fun_sub (((hasDerivAt_id' _).const_mul (1 - al)).div_const 2)).fun_add ((hasDerivAt_const _ (2 - al)).fun_div ((hasDerivAt_id' _).const_mul 4) (by positivity))).fun_sub ((((hasDerivAt_id' _).fun_pow 3).const_mul al).div_const 4)).div_const ((-log al) / 2 - 3 / 4 + al - al ^ 2 / 4)
  rw [hder.deriv]
  field_simp
  ring

/-- The drag per unit fibre length, taken as 4π·mu·U/Ku, times the fibre length per unit volume, al/(πa²), times the thickness Lx equals Kuwabara's expression for the pressure drop, 16·mu·U·al·Lx/((2a)²·Ku). -/
theorem drag_times_fibre_length_gives_kuwabara_pressure_drop (a U mu Lx al Ku : ℝ) (ha : 0 < a) (hU : 0 < U) (hmu : 0 < mu) (hLx : 0 < Lx)
    (hal : 0 < al) (hne : Ku ≠ 0) (hne1 : (2 * a) ^ 2 * Ku ≠ 0)
    (eKu : Ku = (-log al) / 2 - 3 / 4 + al - al ^ 2 / 4) :
    4 * π * mu * U / Ku * al / (π * a ^ 2) * Lx = 16 * mu * U * al * Lx / ((2 * a) ^ 2 * Ku) := by
  subst eKu
  field_simp
  ring

/-- On the cell boundary r = b = a/√al, the pressure p equals −G times the streamwise coordinate b·cos th, where G = 16·mu·U·al/((2a)²·Ku). -/
theorem cell_boundary_pressure_linear_in_streamwise_coordinate (a U mu th al Ku : ℝ) (ha : 0 < a) (hU : 0 < U) (hmu : 0 < mu) (hal : 0 < al)
    (hne : a * ((-log al) / 2 - 3 / 4 + al - al ^ 2 / 4) ≠ 0) (hne1 : (2 * a) ^ 2 * Ku ≠ 0)
    (eKu : Ku = (-log al) / 2 - 3 / 4 + al - al ^ 2 / 4) :
    (-2) * mu * U / (a * ((-log al) / 2 - 3 / 4 + al - al ^ 2 / 4)) * (a / (a / √al) + al * (a / √al) / a) * cos th = (-16) * mu * U * al / ((2 * a) ^ 2 * Ku) * (a / √al) * cos th := by
  subst eKu
  field_simp
  rw [Real.sq_sqrt (by positivity)]
  ring

end PressureDropOfAFibrousFilter
